import Mathlib

/-!
# Back-face stresses of a glass plate under a tangential test load

The thermal surface displacement of a glass plate follows, by reciprocity, from the stresses caused by a tangential test traction t₀ cos kx on its top face. Assume linear, isotropic, quasi-static elasticity in plane strain and a laterally unbounded plate of thickness h. With depth z and wave number k, xi = kz is the scaled depth and X = kh > 0 the scaled thickness. The Airy function (t₀/k²) g(xi) sin kx gives σ_zz = −t₀ g sin kx and σ_xz = −t₀ g′ cos kx, where g′ = dg/dxi. A traction-free back face requires g(X) = g′(X) = 0.

The half-space profile is g = xi·exp(−xi). The plate profile is g = [xi sinh X sinh(X − xi) − X(X − xi) sinh xi]/(sinh²X − X²), its denominator assumed nonzero. The vanishing of a quantity A is written 1 + A = 1.
-/

open Real

namespace BackFaceStressesOfAGlass

/-- The half-space profile has derivative (1 − X)·exp(−X) at xi = X. This is the factor multiplying −t₀ cos kx in its shear stress at the depth of the back face. -/
theorem half_space_profile_deriv_at_back_face (X : ℝ) (hX : 0 < X) :
    deriv (fun xi ↦ xi * exp (-xi)) X = (1 - X) * exp (-X) := by
  have hder : HasDerivAt (fun xi ↦ xi * exp (-xi)) _ X :=
    (hasDerivAt_id' _).fun_mul (hasDerivAt_id' _).fun_neg.exp
  rw [hder.deriv]
  ring

/-- The plate profile satisfies g(0) = 0, the condition for zero normal stress on the top face. -/
theorem plate_profile_vanishes_at_top_face (X : ℝ) (hX : 0 < X) (hne : (sinh X) ^ 2 - X ^ 2 ≠ 0) :
    1 + (0 * sinh X * sinh (X - 0) - X * (X - 0) * sinh 0) / ((sinh X) ^ 2 - X ^ 2) = 1 := by
  norm_num

/-- The plate profile satisfies g(X) = 0, the condition for zero normal stress on the back face. -/
theorem plate_profile_vanishes_at_back_face (X : ℝ) (hX : 0 < X) (hne : (sinh X) ^ 2 - X ^ 2 ≠ 0) :
    1 + (X * sinh X * sinh (X - X) - X * (X - X) * sinh X) / ((sinh X) ^ 2 - X ^ 2) = 1 := by
  norm_num

/-- The derivative of the plate profile with respect to xi vanishes at xi = X, the condition for zero shear stress on the back face. -/
theorem plate_profile_deriv_vanishes_at_back_face (X : ℝ) (hX : 0 < X) (hne : (sinh X) ^ 2 - X ^ 2 ≠ 0) :
    1 + deriv (fun xi ↦ (xi * sinh X * sinh (X - xi) - X * (X - xi) * sinh xi) / ((sinh X) ^ 2 - X ^ 2)) X = 1 := by
  have hder : HasDerivAt (fun xi ↦ (xi * sinh X * sinh (X - xi) - X * (X - xi) * sinh xi) / ((sinh X) ^ 2 - X ^ 2)) _ X :=
    ((((hasDerivAt_id' _).mul_const (sinh X)).fun_mul ((hasDerivAt_id' _).const_sub X).sinh).fun_sub ((((hasDerivAt_id' _).const_sub X).const_mul X).fun_mul (hasDerivAt_id' _).sinh)).div_const ((sinh X) ^ 2 - X ^ 2)
  rw [hder.deriv]
  norm_num

end BackFaceStressesOfAGlass
